import Mathlib

/-!
# Trimethylaluminium leakage against a nitrogen purge

Trimethylaluminium (TMA) diffuses through a planar N₂ curtain of width w to a perfect sink, while the purge gas moves the opposite way, towards the TMA zone, at speed v. Transport is steady and one-dimensional, v and the diffusivity D of TMA in N₂ are uniform, and TMA does not react inside the curtain. The position x is the distance from the TMA edge towards the sink, and n is the number concentration of TMA at that edge. J is the TMA flux in molecules per area and time, counted positive towards the sink. The concentration at x is prof = n(exp(v(w − x)/D) − 1)/(exp(vw/D) − 1).
-/

open Real

namespace TrimethylaluminiumLeakageAgainstANitrogenPurge

/-- For the given concentration profile, the diffusive flux towards the sink minus the backward flow term v·prof equals J = vn/(exp(vw/D) − 1) at every x > 0. -/
theorem diffusion_minus_backflow_eq_leakage_flux (x w v D n J prof : ℝ) (hx : 0 < x) (hw : 0 < w) (hv : 0 < v) (hD : 0 < D) (hn : 0 < n)
    (hne : exp (v * w / D) - 1 ≠ 0) (eJ : J = v * n / (exp (v * w / D) - 1))
    (eprof : prof = n * (exp (v * (w - x) / D) - 1) / (exp (v * w / D) - 1)) :
    (-D) * deriv (fun x ↦ n * (exp (v * (w - x) / D) - 1) / (exp (v * w / D) - 1)) x - v * prof = J := by
  subst eprof eJ
  have hder : HasDerivAt (fun x ↦ n * (exp (v * (w - x) / D) - 1) / (exp (v * w / D) - 1)) _ x :=
    ((((((hasDerivAt_id' _).const_sub w).const_mul v).div_const D).exp.sub_const 1).const_mul n).div_const (exp (v * w / D) - 1)
  rw [hder.deriv]
  field_simp
  ring

/-- At the TMA edge, x = 0, the concentration profile takes the value n. -/
theorem concentration_at_tma_edge (w v D n : ℝ) (hw : 0 < w) (hv : 0 < v) (hD : 0 < D) (hn : 0 < n)
    (hne : exp (v * w / D) - 1 ≠ 0) :
    n * (exp (v * (w - 0) / D) - 1) / (exp (v * w / D) - 1) = n := by
  field_simp
  ring

/-- At the sink, x = w, the concentration profile is zero. -/
theorem concentration_zero_at_sink (w v D n : ℝ) (hw : 0 < w) (hv : 0 < v) (hD : 0 < D) (hn : 0 < n)
    (hne : exp (v * w / D) - 1 ≠ 0) :
    n * (exp (v * (w - w) / D) - 1) / (exp (v * w / D) - 1) = 0 := by
  norm_num

end TrimethylaluminiumLeakageAgainstANitrogenPurge
